import Mathlib

/-!
# Steady thickness and relaxation of the anodic oxide in silicon electropolishing

A silicon anode in fluoride solution carries an oxide film of thickness ell, with voltage U across it and a uniform field. Ions hop through the film with the high-field current density j = j₀·exp(b·U/ell). Here j₀ is a constant and b = zea/(k_B·T), with ionic charge magnitude ze, half jump distance a and thermal energy k_B·T. All this current forms oxide. The solution dissolves oxide at the speed rr (thickness per time), independent of ell and U and equivalent to a current density j_d proportional to rr. Hence d(ell)/dt = rr·(j/j_d − 1).

With y = j_d/j₀ and lam = ln y, the steady thickness is L_s = b·U/lam, positive for y > 1. At constant voltage the reduced thickness x = ell/L_s obeys dx/dt = (rr/L_s)·f(x), where f(x) = exp(lam·(1/x − 1)) − 1 is the reduced growth rate.
-/

open Real

namespace SteadyThicknessAndRelaxationOfThe

/-- The logarithmic slope of the steady thickness L_s = b·U/ln y with respect to y = j_d/j₀, at fixed b and U, is y·d(ln L_s)/dy = −1/ln y, provided ln y ≠ 0. -/
theorem steady_thickness_logarithmic_slope (b U y : ℝ) (hb : 0 < b) (hU : 0 < U) (hy : 0 < y) (hne : log y ≠ 0) :
    y * deriv (fun y ↦ log (b * U / log y)) y = (-1) / log y := by
  have hder : HasDerivAt (fun y ↦ log (b * U / log y)) _ y :=
    ((hasDerivAt_const _ (b * U)).fun_div ((hasDerivAt_id' _).log (by positivity)) hne).log (by positivity)
  rw [hder.deriv]
  field_simp
  ring

/-- At the thickness ell = x·b·U/lam, the current ratio j/j_d = exp(b·U/ell − lam) equals exp(lam·(1/x − 1)). -/
theorem current_ratio_in_reduced_thickness (x b U lam : ℝ) (hx : 0 < x) (hb : 0 < b) (hU : 0 < U) (hlam : 0 < lam) :
    exp (b * U / (x * b * U / lam) - lam) = exp (lam * (1 / x - 1)) := by
  field_simp

/-- The reduced growth rate f(x) has the slope −lam at the steady state x = 1. -/
theorem reduced_growth_rate_slope_at_steady_state (lam : ℝ) (hlam : 0 < lam) :
    deriv (fun x ↦ exp (lam * (1 / x - 1)) - 1) 1 = -lam := by
  have hder : HasDerivAt (fun x ↦ exp (lam * (1 / x - 1)) - 1) _ 1 :=
    ((((hasDerivAt_const _ 1).fun_div (hasDerivAt_id' _) (by positivity)).sub_const 1).const_mul lam).exp.sub_const 1
  rw [hder.deriv]
  norm_num

/-- At the steady thickness b·U/lam, the derivative of the net growth speed rr·(exp(b·U/ell − lam) − 1) with respect to the thickness ell is −rr·lam²/(b·U). -/
theorem growth_speed_slope_at_steady_thickness (b U lam rr : ℝ) (hb : 0 < b) (hU : 0 < U) (hlam : 0 < lam) (hrr : 0 < rr) :
    deriv (fun ell ↦ rr * (exp (b * U / ell - lam) - 1)) (b * U / lam) = (-rr) * lam ^ 2 / (b * U) := by
  have hder : HasDerivAt (fun ell ↦ rr * (exp (b * U / ell - lam) - 1)) _ (b * U / lam) :=
    ((((hasDerivAt_const _ (b * U)).fun_div (hasDerivAt_id' _) (by positivity)).sub_const lam).exp.sub_const 1).const_mul rr
  rw [hder.deriv]
  simp only [Real.exp_add, Real.exp_sub, Real.exp_neg]
  field_simp
  ring

/-- The exponent lam·(1/x − 1) of the current ratio j/j_d is the sum of the linear term lam·(1 − x) and the remainder lam·(1 − x)²/x. -/
theorem current_exponent_eq_linear_term_plus_remainder (x lam : ℝ) (hx : 0 < x) (hlam : 0 < lam) :
    lam * (1 / x - 1) = lam * (1 - x) + lam * (1 - x) ^ 2 / x := by
  field_simp
  ring

end SteadyThicknessAndRelaxationOfThe
